import Mathlib

/-!
# Step-size sensitivity of the mode radius and refractive index inferred from connector losses

Two identical paraxial Gaussian modes of vacuum wavelength ls meet, waists in the joint plane, in an expanded-beam connector containing a uniform medium. The loss in decibels is then quadratic in lateral offset and small tilt. Five losses are read: yc at the central stage setting, y1 and y2 at lateral displacements −hs and +hs, and y3 and y4 at angular displacements −ss and +ss (radians, inside the medium). The readings, the steps hs and ss, and ls are positive.

With the second differences Ay = y1 + y2 − 2·yc and By = y3 + y4 − 2·yc, and K = 10/ln 10, the inferred 1/e field radius is wf = hs·√(2K/Ay) and the inferred refractive index is nf = ls·√(Ay·By)/(2π·K·hs·ss). These formulas are premises, and wf and nf are assumed nonzero. Each derivative varies one step, hs or ss, holding the readings and other inputs fixed.
-/

open Real

namespace StepSizeSensitivityOfTheMode

/-- At fixed loss readings, the derivative of the inferred mode radius wf with respect to the offset step hs, divided by wf, equals 1/hs. -/
theorem radius_relative_sensitivity_to_offset_step (y1 y2 yc hs Ay K wf : ℝ) (hy1 : 0 < y1) (hy2 : 0 < y2) (hyc : 0 < yc) (hhs : 0 < hs)
    (hne : log 10 ≠ 0) (hne1 : Ay ≠ 0) (hne2 : wf ≠ 0) (hne3 : y1 + y2 - 2 * yc ≠ 0)
    (eAy : Ay = y1 + y2 - 2 * yc) (eK : K = 10 / log 10) (ewf : wf = hs * √(2 * K / Ay)) :
    deriv (fun hs ↦ hs * √(2 * (10 / log 10) / (y1 + y2 - 2 * yc))) hs / wf = 1 / hs := by
  subst ewf eK eAy
  have hder : HasDerivAt (fun hs ↦ hs * √(2 * (10 / log 10) / (y1 + y2 - 2 * yc))) _ hs :=
    (hasDerivAt_id' _).mul_const (√(2 * (10 / log 10) / (y1 + y2 - 2 * yc)))
  rw [hder.deriv]
  grind

/-- At fixed loss readings, wavelength and tilt step, the derivative of the inferred refractive index nf with respect to the offset step hs, divided by nf, equals −1/hs. -/
theorem index_relative_sensitivity_to_offset_step (y1 y2 y3 y4 yc hs ss ls Ay By K nf : ℝ) (hy1 : 0 < y1) (hy2 : 0 < y2) (hy3 : 0 < y3)
    (hy4 : 0 < y4) (hyc : 0 < yc) (hhs : 0 < hs) (hss : 0 < ss) (hls : 0 < ls)
    (hne : log 10 ≠ 0) (hne1 : 2 * π * K * hs * ss ≠ 0) (hne2 : nf ≠ 0)
    (hne3 : 2 * π * (10 / log 10) * hs * ss ≠ 0) (eAy : Ay = y1 + y2 - 2 * yc)
    (eBy : By = y3 + y4 - 2 * yc) (eK : K = 10 / log 10)
    (enf : nf = ls * √(Ay * By) / (2 * π * K * hs * ss)) :
    deriv (fun hs ↦ ls * √((y1 + y2 - 2 * yc) * (y3 + y4 - 2 * yc)) / (2 * π * (10 / log 10) * hs * ss)) hs / nf = (-1) / hs := by
  subst enf eK eBy eAy
  have hder : HasDerivAt (fun hs ↦ ls * √((y1 + y2 - 2 * yc) * (y3 + y4 - 2 * yc)) / (2 * π * (10 / log 10) * hs * ss)) _ hs :=
    (hasDerivAt_const _ (ls * √((y1 + y2 - 2 * yc) * (y3 + y4 - 2 * yc)))).fun_div (((hasDerivAt_id' _).const_mul (2 * π * (10 / log 10))).mul_const ss) hne3
  rw [hder.deriv]
  grind

/-- At fixed loss readings, wavelength and offset step, the derivative of the inferred refractive index nf with respect to the tilt step ss, divided by nf, equals −1/ss. -/
theorem index_relative_sensitivity_to_tilt_step (y1 y2 y3 y4 yc hs ss ls Ay By K nf : ℝ) (hy1 : 0 < y1) (hy2 : 0 < y2) (hy3 : 0 < y3)
    (hy4 : 0 < y4) (hyc : 0 < yc) (hhs : 0 < hs) (hss : 0 < ss) (hls : 0 < ls)
    (hne : log 10 ≠ 0) (hne1 : 2 * π * K * hs * ss ≠ 0) (hne2 : nf ≠ 0)
    (hne3 : 2 * π * (10 / log 10) * hs * ss ≠ 0) (eAy : Ay = y1 + y2 - 2 * yc)
    (eBy : By = y3 + y4 - 2 * yc) (eK : K = 10 / log 10)
    (enf : nf = ls * √(Ay * By) / (2 * π * K * hs * ss)) :
    deriv (fun ss ↦ ls * √((y1 + y2 - 2 * yc) * (y3 + y4 - 2 * yc)) / (2 * π * (10 / log 10) * hs * ss)) ss / nf = (-1) / ss := by
  subst enf eK eBy eAy
  have hder : HasDerivAt (fun ss ↦ ls * √((y1 + y2 - 2 * yc) * (y3 + y4 - 2 * yc)) / (2 * π * (10 / log 10) * hs * ss)) _ ss :=
    (hasDerivAt_const _ (ls * √((y1 + y2 - 2 * yc) * (y3 + y4 - 2 * yc)))).fun_div ((hasDerivAt_id' _).const_mul (2 * π * (10 / log 10) * hs)) hne3
  rw [hder.deriv]
  grind

end StepSizeSensitivityOfTheMode
